import Mathlib

/-!
# Linear response of the direction in gentlest ascent dynamics

Gentlest ascent dynamics moves a point and a unit direction v on a potential surface V. It is linearised about an index-1 saddle with Hessian eigenvalues λ₁ < 0 < λ₂, …, λ_N and orthonormal eigenvectors e₁, …, e_N, with v near e₁. Suppose only position mode j is displaced. At time t the displacement is xi0·exp(ra·t), where xi0 is its initial value, ra = λ₁ for j = 1 and ra = −λⱼ otherwise. The component η of v along eᵢ (i ≥ 2) obeys

dη/dt = rb·η − Tc·xi0·exp(ra·t),

where rb = λ₁ − λᵢ and Tc is the third derivative of V along eᵢ, e₁ and eⱼ at the saddle. Both ra and rb are negative exponents, assumed unequal. The prescribed initial value of η is eta0, and etat is the value of the proposed solution at time t.
-/

open Real

namespace LinearResponseOfTheDirectionIn

/-- For ra ≠ rb and t > 0, the direction component etat = eta0·exp(rb·t) − Tc·xi0·(exp(ra·t) − exp(rb·t))/(ra − rb) has time derivative rb·etat − Tc·xi0·exp(ra·t), so it satisfies the linearised direction equation driven by one position mode. -/
theorem direction_formula_solves_linearised_equation (t ra rb Tc xi0 eta0 etat : ℝ) (ht : 0 < t) (hne : ra - rb ≠ 0)
    (eetat : etat = eta0 * exp (rb * t) - Tc * xi0 * (exp (ra * t) - exp (rb * t)) / (ra - rb)) :
    deriv (fun t ↦ eta0 * exp (rb * t) - Tc * xi0 * (exp (ra * t) - exp (rb * t)) / (ra - rb)) t = rb * etat - Tc * xi0 * exp (ra * t) := by
  subst eetat
  have hder : HasDerivAt (fun t ↦ eta0 * exp (rb * t) - Tc * xi0 * (exp (ra * t) - exp (rb * t)) / (ra - rb)) _ t :=
    (((hasDerivAt_id' _).const_mul rb).exp.const_mul eta0).fun_sub (((((hasDerivAt_id' _).const_mul ra).exp.fun_sub ((hasDerivAt_id' _).const_mul rb).exp).const_mul (Tc * xi0)).div_const (ra - rb))
  rw [hder.deriv]
  field_simp
  ring

/-- For ra ≠ rb, the same expression for the direction component takes the value eta0 at t = 0. -/
theorem direction_formula_meets_initial_condition (ra rb Tc xi0 eta0 : ℝ) (hne : ra - rb ≠ 0) :
    eta0 * exp (rb * 0) - Tc * xi0 * (exp (ra * 0) - exp (rb * 0)) / (ra - rb) = eta0 := by
  norm_num

end LinearResponseOfTheDirectionIn
